import Mathlib

/-!
# Covalent spin transfer in a type II rock-salt antiferromagnet

Covalency moves spin from octahedral metal ions onto ligands, each lying between oppositely polarised ions. All four variables are positive.

In the first theorem, xs = √f_σ and xt = √f_s, where f_σ and f_s are the spin fractions that one ion with half-full e_g shell places in the ligand's bond-axis p orbital and its s orbital; ys and yt are these orbitals' values at a point. The opposite ion sees the p orbital with reversed sign.

The second theorem concerns a d³ ion whose empty e_g levels depend on spin. Here xs and xt are the single-bond mixing coefficients γ_σ and γ_s of those two ligand orbitals for majority spin; ys and yt are those for minority spin. To second order, each of the two empty e_g orbitals contributes 1 − 3(γ_σ² + γ_s²) to the moment, positively for minority spin and negatively for majority spin.
-/

open Real

namespace CovalentSpinTransferInAType

/-- At a point where the ligand's p and s orbitals are both positive, the e_g spin densities from the two opposite metal ions sum to the cross term 4√(f_σ f_s)·p·s. The squared terms cancel. -/
theorem opposite_spins_on_ligand_leave_sp_cross_term (xs xt ys yt : ℝ) (hxs : 0 < xs) (hxt : 0 < xt) (hys : 0 < ys) (hyt : 0 < yt) :
    (xs * ys + xt * yt) ^ 2 - ((-xs) * ys + xt * yt) ^ 2 = 4 * xs * xt * ys * yt := by
  ring

/-- The minority-spin contribution of the two empty e_g orbitals minus the majority-spin one, divided by the three unpaired electrons of d³, equals 2(γ_maj² − γ_min²) summed over the σ and s channels. -/
theorem d3_moment_correction_from_spin_dependent_empty_eg_levels (xs xt ys yt : ℝ) (hxs : 0 < xs) (hxt : 0 < xt) (hys : 0 < ys) (hyt : 0 < yt) :
    (2 * (1 - 3 * (ys ^ 2 + yt ^ 2)) - 2 * (1 - 3 * (xs ^ 2 + xt ^ 2))) / 3 = 2 * (xs ^ 2 - ys ^ 2 + (xt ^ 2 - yt ^ 2)) := by
  ring

end CovalentSpinTransferInAType
